import Mathlib

/-!
# Meta-GGA exchange gradient coefficient and a model jellium surface

A meta-GGA exchange enhancement factor F(p,α), with reduced squared density gradient p and kinetic-energy variable α, has gradient coefficient μ = F_p − (20/27)F_α. The slopes F_p = ∂F/∂p and F_α = ∂F/∂α (written fa) are taken at the uniform gas, p=0, α=1. Slowly varying densities require μ = 10/81. Two forms meeting this have second-order parts (10/81)p, with F_α=0, and (1−α)/6, with F_p=0.

A jellium surface with edge at z=0 is modelled by the assumed density profile n/n₀ = 1/(1+exp(z/a)), with bulk density n₀ and width a. Here x = z/a, and both y and yz denote n/n₀ at z. For this profile p = C(1−y)² and, through second order in gradients, 1−α = (20/27)C(1−y)(4y−1), where C = y^(−2/3)/(2k₀a)² and k₀ is the bulk Fermi wave number. These relations are taken as given.
-/

open Real

namespace MetaGgaExchangeGradientCoefficientAnd

/-- For a positive slope fa = ∂F/∂α, choosing F_p = (20/27)(fa + 1/6) makes the gradient coefficient F_p − (20/27)fa equal to 10/81. -/
theorem slope_choice_gives_mu_ten_over_eighty_one (fa : ℝ) (hfa : 0 < fa) :
    20 / 27 * (fa + 1 / 6) - 20 / 27 * fa = 10 / 81 := by
  ring

/-- The values of the model profile n/n₀ at the mirror points x and −x on either side of the jellium edge add up to 1. -/
theorem profile_at_mirror_points_sums_to_one (x yz : ℝ) (eyz : yz = 1 / (1 + exp x)) :
    yz + 1 / (1 + exp (-x)) = 1 := by
  subst eyz
  simp only [Real.exp_add, Real.exp_sub, Real.exp_neg]
  field_simp
  ring

/-- For a relative density y > 0 with y ≠ 1, the second-order term (1 − α)/6 divided by the term (10/81)p, both written for the model profile with their common factor C cancelled, equals (4y − 1)/(1 − y). -/
theorem ratio_of_second_order_enhancement_terms (y : ℝ) (hy : 0 < y) (hne : 10 / 81 * (1 - y) ^ 2 ≠ 0) (hne1 : 1 - y ≠ 0) :
    20 / 27 * (1 - y) * (4 * y - 1) / 6 / (10 / 81 * (1 - y) ^ 2) = (4 * y - 1) / (1 - y) := by
  field_simp
  ring

end MetaGgaExchangeGradientCoefficientAnd
